import Mathlib

/-!
# Spinodal of a ternary regular solution: stationary instability threshold

Three components mix at random on one lattice, with mole fractions x₁ + x₂ + x₃ = 1. The molar Gibbs energy of mixing is G = RT Σ xᵢ ln xᵢ + A12 x₁x₂ + A13 x₁x₃ + A23 x₂x₃, where A12, A13 and A23 are composition-independent interaction parameters and A23 ≠ 0.

For a composition change (1, −t, −(1−t)) with 0 ≤ t ≤ 1, the smallest second variation of G over all compositions is 2[2RT − m(t)], with m(t) = A12 t + A13 (1−t) − A23 t(1−t). The symbol tst = (1 − (A12 − A13)/A23)/2 is the value of t at which dm/dt = 0.

Lam stands for 2(A12 A13 + A12 A23 + A13 A23) − A12² − A13² − A23². The spinodal obeys (RT)² − 2RT(A12 x₁x₂ + A13 x₁x₃ + A23 x₂x₃) + Lam x₁x₂x₃ = 0.
-/

open Real

namespace SpinodalOfATernaryRegularSolution

/-- At t = tst, the threshold function m(t) has the value Lam/(4 A23). -/
theorem threshold_at_stationary_point (A12 A13 A23 Lam tst : ℝ) (hne : A23 ≠ 0) (hne1 : 4 * A23 ≠ 0)
    (eLam : Lam = 2 * (A12 * A13 + A12 * A23 + A13 * A23) - A12 ^ 2 - A13 ^ 2 - A23 ^ 2)
    (etst : tst = (1 - (A12 - A13) / A23) / 2) :
    A12 * tst + A13 * (1 - tst) - A23 * tst * (1 - tst) = Lam / (4 * A23) := by
  subst etst eLam
  field_simp
  ring

/-- For RT = Lam/(8 A23), the values x₁ = 1/2, x₂ = tst/2 and x₃ = (1 − tst)/2 satisfy the spinodal equation. -/
theorem spinodal_equation_at_half_x1 (A12 A13 A23 Lam tst : ℝ) (hne : A23 ≠ 0) (hne1 : 8 * A23 ≠ 0)
    (eLam : Lam = 2 * (A12 * A13 + A12 * A23 + A13 * A23) - A12 ^ 2 - A13 ^ 2 - A23 ^ 2)
    (etst : tst = (1 - (A12 - A13) / A23) / 2) :
    2 * (Lam / (8 * A23)) * (A12 * (1 / 2) * (tst / 2) + A13 * (1 / 2) * (1 - 1 / 2 - tst / 2) + A23 * (tst / 2) * (1 - 1 / 2 - tst / 2)) - (2 * (A12 * A13 + A12 * A23 + A13 * A23) - A12 ^ 2 - A13 ^ 2 - A23 ^ 2) * (1 / 2) * (tst / 2) * (1 - 1 / 2 - tst / 2) = (Lam / (8 * A23)) ^ 2 := by
  subst etst eLam
  field_simp
  ring

end SpinodalOfATernaryRegularSolution
